import Mathlib

/-!
# Average sign of a spin-1/2 triangle as a function of the weight of the polarised states

Three spins 1/2 on a triangle have longitudinal coupling Jz and antiferromagnetic transverse coupling Jxy > 0 on every bond, in a longitudinal field of Zeeman energy h, at β = 1/(kB·T). World-line sampling in the Sᶻ product basis has average sign sf = Z/Z₊, where Z is the partition function and Z₊ sums the absolute weights.

With x = βJxy, the forms Z = C(Fx + p) and Z₊ = C(Gx + p) are taken as given, where C = 2·exp(βJz/4)·cosh(βh/2). Here Fx = 2·exp(x/2) + exp(−x) and Gx = exp(x) + 2·exp(−x/2) are the signed and absolute weights of the sectors Sᶻ = ±1/2, and p = exp(−βJz)·(2·cosh(βh) − 1) is the weight of the two fully polarised states, each divided by C. The symbol q denotes a second value of p; x, p and q are positive.
-/

open Real

namespace AverageSignOfASpinTriangle

/-- At fixed x, the derivative of the average sign sf = (Fx + p)/(Gx + p) with respect to the polarised weight p equals (1 − sf)/(Gx + p). -/
theorem deriv_average_sign_wrt_polarised_weight (x p Gx Fx sf : ℝ) (hx : 0 < x) (hp : 0 < p) (eGx : Gx = exp x + 2 * exp ((-x) / 2))
    (eFx : Fx = 2 * exp (x / 2) + exp (-x)) (esf : sf = (Fx + p) / (Gx + p)) :
    deriv (fun p ↦ (2 * exp (x / 2) + exp (-x) + p) / (exp x + 2 * exp ((-x) / 2) + p)) p = (1 - sf) / (Gx + p) := by
  subst esf eFx eGx
  have hder : HasDerivAt (fun p ↦ (2 * exp (x / 2) + exp (-x) + p) / (exp x + 2 * exp ((-x) / 2) + p)) _ p :=
    ((hasDerivAt_id' _).const_add (2 * exp (x / 2) + exp (-x))).fun_div ((hasDerivAt_id' _).const_add (exp x + 2 * exp ((-x) / 2))) (by positivity)
  rw [hder.deriv]
  field_simp

/-- When the polarised weight changes from p to q at fixed x, the average sign changes by (1 − sf)(q − p)/(Gx + q), where sf is the average sign at weight p. -/
theorem average_sign_change_for_finite_change_of_polarised_weight (x p q Gx Fx sf : ℝ) (hx : 0 < x) (hp : 0 < p) (hq : 0 < q)
    (eGx : Gx = exp x + 2 * exp ((-x) / 2)) (eFx : Fx = 2 * exp (x / 2) + exp (-x))
    (esf : sf = (Fx + p) / (Gx + p)) :
    (2 * exp (x / 2) + exp (-x) + q) / (exp x + 2 * exp ((-x) / 2) + q) - sf = (1 - sf) * (q - p) / (Gx + q) := by
  subst esf eFx eGx
  field_simp
  ring

end AverageSignOfASpinTriangle
